import Mathlib

/-!
# Energy loss of a molecule striking a surface in the hard-cube model

A rigid molecule of mass mg hits a free cube of mass Mc that represents a solid surface. The impact is elastic and acts along the surface normal, and velocities are positive into the solid. Just before impact the molecule has normal velocity u > 0 and the cube has velocity v. Just after it they have the velocities up = u − 2·Mc·(u − v)/(mg + Mc) and vp = v + 2·mg·(u − v)/(mg + Mc).

For the average over the thermal motion of the cube, r = mg/Mc is the mass ratio, and a = u/σ and x = v/σ are the velocities of molecule and cube before impact. Here σ = √(k_B·T_s/Mc) is the standard deviation of the cube velocity at surface temperature T_s.
-/

open Real

namespace EnergyLossOfAMoleculeStriking

/-- With the stated velocities after impact, the total normal momentum of molecule and cube is the same after the impact as before. -/
theorem momentum_conserved_in_impact (mg Mc u v up vp : ℝ) (hmg : 0 < mg) (hMc : 0 < Mc) (hu : 0 < u)
    (eup : up = u - 2 * Mc * (u - v) / (mg + Mc))
    (evp : vp = v + 2 * mg * (u - v) / (mg + Mc)) :
    mg * up + Mc * vp = mg * u + Mc * v := by
  subst evp eup
  ring

/-- With the stated velocities after impact, the total kinetic energy of the normal motion of molecule and cube is the same after the impact as before. Both sides are written as twice the energy. -/
theorem kinetic_energy_conserved_in_impact (mg Mc u v up vp : ℝ) (hmg : 0 < mg) (hMc : 0 < Mc) (hu : 0 < u)
    (eup : up = u - 2 * Mc * (u - v) / (mg + Mc))
    (evp : vp = v + 2 * mg * (u - v) / (mg + Mc)) :
    mg * up ^ 2 + Mc * vp ^ 2 = mg * u ^ 2 + Mc * v ^ 2 := by
  subst evp eup
  field_simp
  ring

/-- The normal kinetic energy that the molecule loses in one impact equals 2·mg·(u − v)·(mg·u/Mc + v)/(1 + mg/Mc)². -/
theorem molecule_energy_loss_in_impact (mg Mc u v up : ℝ) (hmg : 0 < mg) (hMc : 0 < Mc) (hu : 0 < u)
    (eup : up = u - 2 * Mc * (u - v) / (mg + Mc)) :
    mg * (u ^ 2 - up ^ 2) / 2 = 2 * mg * (u - v) * (mg * u / Mc + v) / (1 + mg / Mc) ^ 2 := by
  subst eup
  field_simp
  ring

/-- The energy loss weighted with the impact rate is proportional to (a − x)²·(r·a + x). This product is expanded in powers of the scaled cube velocity x. -/
theorem rate_weighted_loss_expansion (x a r : ℝ) (ha : 0 < a) (hr : 0 < r) :
    (a - x) ^ 2 * (r * a + x) = r * a ^ 3 + (1 - 2 * r) * a ^ 2 * x - (2 - r) * a * x ^ 2 + x ^ 3 := by
  ring

end EnergyLossOfAMoleculeStriking
